import Mathlib

/-!
# Second-order energy and screened linear response of electrons in a simple metal

A simple metal is modelled as a uniform electron gas perturbed to second order by the ionic pseudopotential, in Hartree atomic units. At wave number q, v is the pseudopotential's Fourier coefficient, taken real, and dn that of the density change. Each mode contributes v·dn + D·dn²/2 to the energy per volume, with total kernel D = K_T+Uk. Here K_T is the kinetic kernel, Uk = 4π/q²−ss·π/k² the Coulomb plus local exchange kernel, k the Fermi wave number, and ss the factor multiplying exchange (1 for full exchange). Dk means D in the two energy theorems, but K_T in the two theorems containing Uk. The variable mu is the non-interacting response χ₀, whose value is −1/K_T; the screened response is χ = χ₀/(1−Uk·χ₀) = −1/D. At q = 2k the Lindhard kinetic kernel is 2π²/k.
-/

open Real

namespace SecondOrderEnergyAndScreenedLinear

/-- For positive v and positive total kernel Dk, the derivative of the mode energy v·dn + Dk·dn²/2 with respect to the density change dn vanishes at dn = −v/Dk. -/
theorem mode_energy_stationary_at_linear_response (v Dk : ℝ) (hv : 0 < v) (hDk : 0 < Dk) :
    deriv (fun dn ↦ v * dn + Dk * dn ^ 2 / 2) ((-v) / Dk) = 0 := by
  have hder : HasDerivAt (fun dn ↦ v * dn + Dk * dn ^ 2 / 2) _ ((-v) / Dk) :=
    ((hasDerivAt_id' _).const_mul v).fun_add ((((hasDerivAt_id' _).fun_pow 2).const_mul Dk).div_const 2)
  rw [hder.deriv]
  grind

/-- For positive v and positive total kernel Dk, the mode energy at dn = −v/Dk equals χ·v²/2 with χ = −1/Dk. -/
theorem mode_energy_at_linear_response_eq_half_chi_v_sq (v Dk : ℝ) (hv : 0 < v) (hDk : 0 < Dk) :
    v * ((-v) / Dk) + Dk * ((-v) / Dk) ^ 2 / 2 = (-1) / Dk * v ^ 2 / 2 := by
  field_simp
  ring

/-- For positive v, kinetic kernel Dk and interaction kernel Uk, the density change dn = −v/(Dk + Uk) satisfies the self-consistency equation χ₀·(v + Uk·dn) = dn with χ₀ = −1/Dk. -/
theorem screened_density_change_is_self_consistent (v Dk Uk : ℝ) (hv : 0 < v) (hDk : 0 < Dk) (hUk : 0 < Uk) :
    (-1) / Dk * (v + Uk * ((-v) / (Dk + Uk))) = (-v) / (Dk + Uk) := by
  field_simp
  ring

/-- For positive kinetic kernel Dk and interaction kernel Uk, the derivative of the screened response mu/(1 − Uk·mu) with respect to the non-interacting response mu, taken at mu = −1/Dk, is (Dk/(Dk + Uk))². This is the squared ratio of the kinetic to the total kernel. -/
theorem deriv_screened_response_eq_kernel_ratio_sq (Dk Uk : ℝ) (hDk : 0 < Dk) (hUk : 0 < Uk) (hne : 1 - Uk * ((-1) / Dk) ≠ 0) :
    deriv (fun mu ↦ mu / (1 - Uk * mu)) ((-1) / Dk) = (Dk / (Dk + Uk)) ^ 2 := by
  have hder : HasDerivAt (fun mu ↦ mu / (1 - Uk * mu)) _ ((-1) / Dk) :=
    (hasDerivAt_id' _).fun_div (((hasDerivAt_id' _).const_mul Uk).const_sub 1) (by positivity)
  rw [hder.deriv]
  grind

/-- For positive k and ss, the total kernel at q = 2k, with the kinetic kernel given its Lindhard value 2π²/k, divided by that kinetic kernel equals 1 + (1 − ss)/(2πk). -/
theorem total_to_kinetic_kernel_ratio_at_twice_fermi_wave_number (k ss : ℝ) (hk : 0 < k) (hss : 0 < ss) :
    (2 * π ^ 2 / k + 4 * π / (2 * k) ^ 2 - ss * π / k ^ 2) / (2 * π ^ 2 / k) = 1 + (1 - ss) / (2 * π * k) := by
  field_simp
  ring

end SecondOrderEnergyAndScreenedLinear
